import Mathlib

/-!
# Liquidus and solidus of an ideal binary system

Two components A and B mix ideally in both the solid and the liquid, and a solid solution coexists with a liquid solution at fixed temperature and pressure. The distribution coefficient of a component is its mole fraction in the solid divided by its mole fraction in the liquid; it is ka for A and kb for B. Both coefficients are positive, and they differ from each other. The mole fraction of B is x_l = (1 − ka)/(kb − ka) in the coexisting liquid and x_s = kb (1 − ka)/(kb − ka) in the coexisting solid.
-/

open Real

namespace LiquidusAndSolidusOfAnIdeal

/-- The liquid composition x_l = (1 − ka)/(kb − ka) satisfies the liquidus condition ka (1 − x_l) + kb x_l = 1. -/
theorem liquid_fraction_satisfies_liquidus_condition (ka kb : ℝ) (hka : 0 < ka) (hkb : 0 < kb) (hne : kb - ka ≠ 0) :
    ka * (1 - (1 - ka) / (kb - ka)) + kb * (1 - ka) / (kb - ka) = 1 := by
  field_simp
  ring

/-- The difference x_s − x_l between the mole fractions of B in the coexisting solid and liquid equals (kb − 1)(1 − ka)/(kb − ka). -/
theorem solid_liquid_composition_difference (ka kb : ℝ) (hka : 0 < ka) (hkb : 0 < kb) (hne : kb - ka ≠ 0) :
    (kb - 1) * (1 - ka) / (kb - ka) = kb * (1 - ka) / (kb - ka) - (1 - ka) / (kb - ka) := by
  ring

end LiquidusAndSolidusOfAnIdeal
